import Mathlib

/-!
# Second-layer nucleation on a monolayer island without a step-edge barrier

In homoepitaxy, adatoms on a circular monolayer island descend without an extra barrier or pair into stable, immobile dimers, starting the second layer. Areas are counted in lattice sites. Rs is the island radius, Fs the deposition rate per site, Ds the diffusion coefficient, ss the capture number for dimer formation, Ns the number of islands per site, and ls half the spacing of close-packed rows.

The following expressions are taken as given. The quasi-stationary adatom density on a top without nuclei, at distance r from the centre, is n(r) = Fs(Rs² − r² + 2·ls·Rs)/(4Ds). Dimers form at the rate ss·Ds·n² per site. For an absorbing rim (ls → 0), the nucleation rate on the whole top is omg0 = π·ss·Fs²·Rs⁶/(48Ds). Its time integral is Mc·θ⁴, with coverage θ = π·Ns·Rs² and Mc = ss·Fs/(192π²·Ds·Ns³).
-/

open Real

namespace SecondLayerNucleationOnAMonolayer

/-- The adatom density profile satisfies the boundary condition −ls·n′(Rs) = n(Rs) at the rim, where n′ is the derivative with respect to r. -/
theorem adatom_density_satisfies_edge_condition (Rs Fs Ds ls : ℝ) (hRs : 0 < Rs) (hFs : 0 < Fs) (hDs : 0 < Ds) (hls : 0 < ls) :
    (-ls) * deriv (fun r ↦ Fs * (Rs ^ 2 - r ^ 2 + 2 * ls * Rs) / (4 * Ds)) Rs = Fs * (Rs ^ 2 - Rs ^ 2 + 2 * ls * Rs) / (4 * Ds) := by
  have hder : HasDerivAt (fun r ↦ Fs * (Rs ^ 2 - r ^ 2 + 2 * ls * Rs) / (4 * Ds)) _ Rs :=
    (((((hasDerivAt_id' _).fun_pow 2).const_sub (Rs ^ 2)).add_const (2 * ls * Rs)).const_mul Fs).div_const (4 * Ds)
  rw [hder.deriv]
  ring

/-- The total outward diffusion current over the rim, −2π·Rs·Ds·n′(Rs), equals the rate π·Rs²·Fs at which atoms land on the island top. -/
theorem rim_current_equals_deposition_on_top (Rs Fs Ds ls : ℝ) (hRs : 0 < Rs) (hFs : 0 < Fs) (hDs : 0 < Ds) (hls : 0 < ls) :
    (-2) * π * Rs * Ds * deriv (fun r ↦ Fs * (Rs ^ 2 - r ^ 2 + 2 * ls * Rs) / (4 * Ds)) Rs = π * Rs ^ 2 * Fs := by
  have hder : HasDerivAt (fun r ↦ Fs * (Rs ^ 2 - r ^ 2 + 2 * ls * Rs) / (4 * Ds)) _ Rs :=
    (((((hasDerivAt_id' _).fun_pow 2).const_sub (Rs ^ 2)).add_const (2 * ls * Rs)).const_mul Fs).div_const (4 * Ds)
  rw [hder.deriv]
  field_simp
  ring

/-- With the coverage θ = π·Ns·Rs² inserted, the integrated nucleation rate Mc·θ⁴ for an absorbing rim equals π²·ss·Fs·Ns·Rs⁸/(192Ds). -/
theorem integrated_nucleation_rate_in_terms_of_radius (Rs Fs Ds ss Ns : ℝ) (hRs : 0 < Rs) (hFs : 0 < Fs) (hDs : 0 < Ds) (hss : 0 < ss)
    (hNs : 0 < Ns) :
    ss * Fs / (192 * π ^ 2 * Ds * Ns ^ 3) * (π * Ns * Rs ^ 2) ^ 4 = π ^ 2 * ss * Fs * Ns * Rs ^ 8 / (192 * Ds) := by
  field_simp

/-- For an absorbing rim, the rate 2·omg0 at which dimer formation uses atoms, divided by the deposition rate π·Rs²·Fs on the top, equals ss·Fs·Rs⁴/(24Ds). -/
theorem ratio_of_dimer_consumption_to_deposition (Rs Fs Ds ss omg0 : ℝ) (hRs : 0 < Rs) (hFs : 0 < Fs) (hDs : 0 < Ds) (hss : 0 < ss)
    (eomg0 : omg0 = π * ss * Fs ^ 2 * Rs ^ 6 / (48 * Ds)) :
    2 * omg0 / (π * Rs ^ 2 * Fs) = ss * Fs * Rs ^ 4 / (24 * Ds) := by
  subst eomg0
  field_simp
  ring

end SecondLayerNucleationOnAMonolayer
